import Mathlib

/-!
# Ionic strength and the exponential terms of Pitzer's model

Consider one salt in solution at fixed temperature and pressure, with molality m in units of 1 mol/kg. The cation charge number is zp, and the magnitude of the anion charge number is zm. By electroneutrality, a formula unit has ν₊ = t·zm cations and ν₋ = t·zp anions for some t > 0. The ionic strength is I = m(ν₊zp² + ν₋zm²)/2.

The osmotic coefficient φ is assumed to have Pitzer's form, which includes terms proportional to m·exp(−x), where x = α√I and α is a positive constant. Since I is proportional to m, such a term is proportional to x²·exp(−x). Obtaining the mean activity coefficient from φ by the Gibbs–Duhem relation involves the integral of exp(−x) over molality from 0 to m. This equals m·g(x), where g(x) = 2[1 − (1 + x)exp(−x)]/x². The symbol gx denotes the value g(x).
-/

open Real

namespace IonicStrengthAndTheExponentialTerms

/-- For a salt with ν₊ = t·zm cations and ν₋ = t·zp anions per formula unit, the ionic strength per unit molality, (ν₊zp² + ν₋zm²)/2, equals (ν₊ + ν₋)·zp·zm/2. -/
theorem ionic_strength_per_molality_of_neutral_salt (t zp zm : ℝ) (ht : 0 < t) (hzp : 0 < zp) (hzm : 0 < zm) :
    (t * zm * zp ^ 2 + t * zp * zm ^ 2) / 2 = (t * zm + t * zp) * zp * zm / 2 := by
  ring

/-- For x > 0, Pitzer's function g satisfies x·g′(x) = 2exp(−x) − 2g(x). -/
theorem pitzer_g_differential_equation (x gx : ℝ) (hx : 0 < x) (egx : gx = 2 * (1 - (1 + x) * exp (-x)) / x ^ 2) :
    x * deriv (fun x ↦ 2 * (1 - (1 + x) * exp (-x)) / x ^ 2) x = 2 * exp (-x) - 2 * gx := by
  subst egx
  have hder : HasDerivAt (fun x ↦ 2 * (1 - (1 + x) * exp (-x)) / x ^ 2) _ x :=
    (((((hasDerivAt_id' _).const_add 1).fun_mul (hasDerivAt_id' _).fun_neg.exp).const_sub 1).const_mul 2).fun_div ((hasDerivAt_id' _).fun_pow 2) (by positivity)
  rw [hder.deriv]
  field_simp
  ring

/-- For x > 0, the function x²·exp(−x), to which an exponential term of the osmotic coefficient is proportional, has the derivative x(2 − x)·exp(−x) with respect to x. -/
theorem derivative_of_osmotic_exponential_term_shape (x : ℝ) (hx : 0 < x) :
    deriv (fun x ↦ x ^ 2 * exp (-x)) x = x * (2 - x) * exp (-x) := by
  have hder : HasDerivAt (fun x ↦ x ^ 2 * exp (-x)) _ x :=
    ((hasDerivAt_id' _).fun_pow 2).fun_mul (hasDerivAt_id' _).fun_neg.exp
  rw [hder.deriv]
  ring

end IonicStrengthAndTheExponentialTerms
